import Mathlib

/-!
# Transit time under a HEMT gate at the onset of saturation

Electrons drift under a HEMT gate of length L in steady state, with no gate current and constant capacitance in the gradual-channel approximation. Their velocity is μE (mobility μ, field E) until it reaches the saturation velocity v_sat, and constant beyond. The drain is biased at the onset of saturation, so v_sat is reached just at the drain end.

The variable r = u_s/u_d is the ratio of the local gate overdrive at the source end, u_s, to that at the drain end, u_d. It equals the ratio of exit to entry velocity. Physically r > 1; the theorems assume only r > 0.

With τ_v = L/v_sat, the model gives the transit time τ = (2/3)τ_v[r + 1/(r + 1)], and the mobility-limited estimate τ_μ = 4L²/(3μu_s) becomes (2/3)τ_v(r − 1/r). These expressions are taken as given; the theorems concern them in units of (2/3)τ_v.
-/

open Real

namespace TransitTimeUnderAHemtGate

/-- For r > 0, the transit time in units of (2/3)τ_v, r + 1/(r + 1), has derivative r(r + 2)/(r + 1)² with respect to the overdrive ratio r. -/
theorem scaled_transit_time_deriv_wrt_overdrive_ratio (r : ℝ) (hr : 0 < r) :
    deriv (fun r ↦ r + 1 / (r + 1)) r = r * (r + 2) / (r + 1) ^ 2 := by
  have hder : HasDerivAt (fun r ↦ r + 1 / (r + 1)) _ r :=
    (hasDerivAt_id' _).fun_add ((hasDerivAt_const _ 1).fun_div ((hasDerivAt_id' _).add_const 1) (by positivity))
  rw [hder.deriv]
  field_simp
  ring

/-- For r > 0 and in units of (2/3)τ_v, the transit time r + 1/(r + 1) minus the mobility-limited estimate r − 1/r equals 1/r + 1/(r + 1). -/
theorem scaled_transit_time_minus_mobility_estimate (r : ℝ) (hr : 0 < r) :
    r + 1 / (r + 1) - (r - 1 / r) = 1 / r + 1 / (r + 1) := by
  ring

end TransitTimeUnderAHemtGate
